import Mathlib

/-!
# Equilibrium constant of F₂ dissociation in helium from the residual F₂ pressure

An ideal mixture of F₂ and inert helium reaches the equilibrium F₂ ⇌ 2 F at fixed total pressure P, with no fluorine lost to the walls. Here x is the mole fraction of F₂ before dissociation and a is the fraction of that F₂ which dissociates, so one mole of mixture becomes 1 + xa moles. The partial pressure of the remaining F₂ is pa = x(1 − a)P/(1 + xa), and that of the F atoms is 2xaP/(1 + xa). The equilibrium constant Kma, which has the unit of pressure, is the squared atom pressure divided by pa. These expressions are taken as premises. In the derivatives, p is the reading of the residual F₂ pressure, treated as an independent variable, and K = 4(xP − p)²/((1 + x)²p) is the constant inferred from it; log is the natural logarithm.
-/

open Real

namespace EquilibriumConstantOfFDissociationIn

/-- The dissociated fraction a satisfies the quadratic equation x(Kma + 4P)a² + Kma(1 − x)a = Kma. -/
theorem dissociated_fraction_satisfies_quadratic (x a P pa Kma : ℝ) (hx : 0 < x) (ha : 0 < a) (hP : 0 < P) (hne : pa ≠ 0)
    (epa : pa = x * (1 - a) * P / (1 + x * a))
    (eKma : Kma = (2 * x * a * P / (1 + x * a)) ^ 2 / pa) :
    x * (Kma + 4 * P) * a ^ 2 + Kma * (1 - x) * a = Kma := by
  subst eKma epa
  grind

/-- The equilibrium constant equals 4(xP − pa)²/((1 + x)²·pa), an expression in the residual F₂ pressure, the initial mole fraction and the total pressure alone. -/
theorem equilibrium_constant_from_residual_pressure (x a P pa Kma : ℝ) (hx : 0 < x) (ha : 0 < a) (hP : 0 < P) (hne : pa ≠ 0)
    (hne1 : (1 + x) ^ 2 * pa ≠ 0) (epa : pa = x * (1 - a) * P / (1 + x * a))
    (eKma : Kma = (2 * x * a * P / (1 + x * a)) ^ 2 / pa) :
    4 * (x * P - pa) ^ 2 / ((1 + x) ^ 2 * pa) = Kma := by
  subst eKma epa
  field_simp
  ring

/-- At fixed x and P, and for p ≠ xP, the logarithmic sensitivity of the inferred constant to the residual F₂ pressure is p·∂(ln K)/∂p = −(xP + p)/(xP − p). -/
theorem log_sensitivity_of_constant_to_residual_pressure (x P p : ℝ) (hx : 0 < x) (hP : 0 < P) (hp : 0 < p) (hne : x * P - p ≠ 0) :
    p * deriv (fun p ↦ log (4 * (x * P - p) ^ 2 / ((1 + x) ^ 2 * p))) p = (-(x * P + p)) / (x * P - p) := by
  have hder : HasDerivAt (fun p ↦ log (4 * (x * P - p) ^ 2 / ((1 + x) ^ 2 * p))) _ p :=
    (((((hasDerivAt_id' _).const_sub (x * P)).fun_pow 2).const_mul 4).fun_div ((hasDerivAt_id' _).const_mul ((1 + x) ^ 2)) (by positivity)).log (by positivity)
  rw [hder.deriv]
  field_simp
  ring

/-- At fixed P and p, and for p ≠ xP, the logarithmic sensitivity of the inferred constant to the initial mole fraction of F₂ is x·∂(ln K)/∂x = 2xP/(xP − p) − 2x/(1 + x). -/
theorem log_sensitivity_of_constant_to_initial_mole_fraction (x P p : ℝ) (hx : 0 < x) (hP : 0 < P) (hp : 0 < p) (hne : x * P - p ≠ 0) :
    x * deriv (fun x ↦ log (4 * (x * P - p) ^ 2 / ((1 + x) ^ 2 * p))) x = 2 * x * P / (x * P - p) - 2 * x / (1 + x) := by
  have hder : HasDerivAt (fun x ↦ log (4 * (x * P - p) ^ 2 / ((1 + x) ^ 2 * p))) _ x :=
    ((((((hasDerivAt_id' _).mul_const P).sub_const p).fun_pow 2).const_mul 4).fun_div ((((hasDerivAt_id' _).const_add 1).fun_pow 2).mul_const p) (by positivity)).log (by positivity)
  rw [hder.deriv]
  field_simp
  ring

end EquilibriumConstantOfFDissociationIn
